import Mathlib

/-!
# Ligand loss and layer density in the adsorption of a four-ligand precursor

A precursor molecule with one metal atom and four ligands adsorbs on a surface bearing N hydroxyl groups per unit area. It loses at most three ligands, each consuming one hydroxyl.

In the first theorem, y is the metal core's share of the molecular volume. The ligands share the rest equally, and volumes add.

In the second theorem, x is the footprint (area covered) of an intact molecule and y that of a molecule that has lost three ligands, with y ≤ x. Footprints do not overlap. A molecule that has lost k = 1 or 2 ligands is assumed to cover at least x − k(x − y)/3. The area and hydroxyl budgets together then limit the adsorbed molecules per unit area to (1 + N(x − y)/3)/x, and the area budget alone limits them to 1/y. The theorem takes N = 3/y.
-/

open Real

namespace LigandLossAndLayerDensityIn

/-- If the metal core holds the share y of the molecular volume and four equal ligands hold the rest, the share left after the loss of three ligands is (1 + 3y)/4. -/
theorem volume_share_after_three_ligands_lost (y : ℝ) (hy : 0 < y) :
    1 - 3 * (1 - y) / 4 = (1 + 3 * y) / 4 := by
  ring

/-- At the hydroxyl density 3/y, the limit on adsorbed molecules per unit area from the area and hydroxyl budgets together equals the limit 1/y from the area budget alone. -/
theorem combined_limit_eq_area_limit_at_hydroxyl_density_three_div_y (x y : ℝ) (hx : 0 < x) (hy : 0 < y) :
    (1 + 3 / y * (x - y) / 3) / x = 1 / y := by
  field_simp
  ring

end LigandLossAndLayerDensityIn
